import Mathlib

/-!
# Beam-time allocation for a folded upset rate

A processor cache is irradiated in turn with three ion beams to measure its upset rate in service, R = Σ wᵢσᵢ. Here wᵢ is the service particle flux assigned to ion i and σᵢ the upset cross-section. The upset counts are independent Poisson variables, and the beam fluxes Fᵢ are constant and known. With b1, b2, b3 standing for wᵢ√(σᵢ/Fᵢ) and y1, y2, y3 for the beam-on times, the variance of the measured rate is b1²/y1 + b2²/y2 + b3²/y3. Tt is the fixed total beam-on time, and B is the sum b1 + b2 + b3. In the derivative, x is the beam-on time of beam 1; in the other theorems, x is a free positive constant used to bound the variance from below.
-/

open Real

namespace BeamTimeAllocationForAFolded

/-- When beam 1 gets the share b1/(b1 + b2 + b3) of the total time, the derivative of its variance term b1²/x with respect to its beam-on time x is −(b1 + b2 + b3)²/Tt². -/
theorem deriv_variance_term_at_proportional_time (b1 b2 b3 Tt : ℝ) (hb1 : 0 < b1) (hb2 : 0 < b2) (hb3 : 0 < b3) (hTt : 0 < Tt) :
    deriv (fun x ↦ b1 ^ 2 / x) (Tt * b1 / (b1 + b2 + b3)) = (-(b1 + b2 + b3) ^ 2) / Tt ^ 2 := by
  have hder : HasDerivAt (fun x ↦ b1 ^ 2 / x) _ (Tt * b1 / (b1 + b2 + b3)) :=
    (hasDerivAt_const _ (b1 ^ 2)).fun_div (hasDerivAt_id' _) (by positivity)
  rw [hder.deriv]
  field_simp
  ring

/-- The sum of the squares (bᵢ − x·yᵢ)², each divided by its beam-on time yᵢ, equals the variance of the measured rate minus 2x(b1 + b2 + b3) plus x² times the sum of the beam-on times. -/
theorem weighted_square_sum_eq_variance_expansion (x b1 b2 b3 y1 y2 y3 : ℝ) (hx : 0 < x) (hb1 : 0 < b1) (hb2 : 0 < b2) (hb3 : 0 < b3)
    (hy1 : 0 < y1) (hy2 : 0 < y2) (hy3 : 0 < y3) :
    (b1 - x * y1) ^ 2 / y1 + (b2 - x * y2) ^ 2 / y2 + (b3 - x * y3) ^ 2 / y3 = b1 ^ 2 / y1 + b2 ^ 2 / y2 + b3 ^ 2 / y3 - 2 * x * (b1 + b2 + b3) + x ^ 2 * (y1 + y2 + y3) := by
  field_simp
  ring

/-- The lower-bound expression 2xB − x²Tt equals B²/Tt minus the square term Tt(x − B/Tt)². -/
theorem variance_bound_complete_square (x Tt B : ℝ) (hx : 0 < x) (hTt : 0 < Tt) (hB : 0 < B) :
    2 * x * B - x ^ 2 * Tt = B ^ 2 / Tt - Tt * (x - B / Tt) ^ 2 := by
  field_simp
  ring

end BeamTimeAllocationForAFolded
